import Mathlib

/-!
# Effective flexoelectric coefficient of a bent slab with piezoelectric surface layers

A SrTiO₃ slab between short-circuited metal electrodes is bent cylindrically. Its interior is flexoelectric, and its two surface layers are piezoelectric with opposite constants. The response is linear and there is no free charge in the slab. The effective coefficient smu is the electric displacement divided by the curvature; its formula in the other quantities is taken as given.

The interior has thickness sh, permittivity sb and flexocoupling voltage sf, so its bulk flexoelectric coefficient is sb·sf. Each surface layer has thickness sl and permittivity ss. The piezoelectric constant is se in the upper layer and −se in the lower one. Abbreviations are vs = se·sl/ss and the crossover thickness hst = 2·sl·sb/ss. The limits of smu for sh → 0 and sh → ∞ are m0 = se·sl/2 and minf = sb·(sf + vs).
-/

open Real

namespace EffectiveFlexoelectricCoefficientOfABent

/-- The effective coefficient is the sum of a surface part proportional to the piezoelectric constant and a bulk part proportional to the flexocoupling voltage. -/
theorem effective_coefficient_eq_surface_add_bulk (sh sl ss sb se sf hst vs smu : ℝ) (hsh : 0 < sh) (hsl : 0 < sl) (hss : 0 < ss)
    (hsb : 0 < sb) (hse : 0 < se) (hsf : 0 < sf) (ehst : hst = 2 * sl * sb / ss)
    (evs : vs = se * sl / ss) (esmu : smu = sb * ((sf + vs) * sh + vs * sl) / (sh + hst)) :
    smu = se * sl * (sb / ss) * (sh + sl) / (sh + hst) + sb * sf * sh / (sh + hst) := by
  subst esmu evs ehst
  ring

/-- The effective coefficient divided by se·sl is a function of three ratios: interior to layer thickness, interior to layer permittivity, and sf to vs. -/
theorem dimensionless_effective_coefficient (sh sl ss sb se sf hst vs smu : ℝ) (hsh : 0 < sh) (hsl : 0 < sl) (hss : 0 < ss)
    (hsb : 0 < sb) (hse : 0 < se) (hsf : 0 < sf) (ehst : hst = 2 * sl * sb / ss)
    (evs : vs = se * sl / ss) (esmu : smu = sb * ((sf + vs) * sh + vs * sl) / (sh + hst)) :
    smu / (se * sl) = sb / ss * ((1 + sf / vs) * sh / sl + 1) / (sh / sl + 2 * sb / ss) := by
  subst esmu evs ehst
  field_simp
  ring

/-- The effective coefficient is the weighted mean of its thick-slab and thin-slab limits, with the interior thickness and the crossover thickness as the respective weights. -/
theorem effective_coefficient_eq_weighted_mean_of_limits (sh sl ss sb se sf hst m0 vs minf smu : ℝ) (hsh : 0 < sh) (hsl : 0 < sl) (hss : 0 < ss)
    (hsb : 0 < sb) (hse : 0 < se) (hsf : 0 < sf) (ehst : hst = 2 * sl * sb / ss)
    (em0 : m0 = se * sl / 2) (evs : vs = se * sl / ss) (eminf : minf = sb * (sf + vs))
    (esmu : smu = sb * ((sf + vs) * sh + vs * sl) / (sh + hst)) :
    smu = (sh * minf + hst * m0) / (sh + hst) := by
  subst esmu eminf evs em0 ehst
  ring

/-- The derivative of the effective coefficient with respect to the interior thickness, taken at zero interior thickness, is ss/(2·sl)·(sf + vs − vs·ss/(2·sb)). -/
theorem deriv_effective_coefficient_interior_thickness_at_zero (sl ss sb se sf vs : ℝ) (hsl : 0 < sl) (hss : 0 < ss) (hsb : 0 < sb) (hse : 0 < se)
    (hsf : 0 < sf) (hne : 0 + 2 * sl * sb / ss ≠ 0) (evs : vs = se * sl / ss) :
    deriv (fun sh ↦ sb * ((sf + se * sl / ss) * sh + se * sl / ss * sl) / (sh + 2 * sl * sb / ss)) 0 = ss / (2 * sl) * (sf + vs - vs * ss / (2 * sb)) := by
  subst evs
  have hder : HasDerivAt (fun sh ↦ sb * ((sf + se * sl / ss) * sh + se * sl / ss * sl) / (sh + 2 * sl * sb / ss)) _ 0 :=
    ((((hasDerivAt_id' _).const_mul (sf + se * sl / ss)).add_const (se * sl / ss * sl)).const_mul sb).fun_div ((hasDerivAt_id' _).add_const (2 * sl * sb / ss)) (by positivity)
  rw [hder.deriv]
  field_simp
  ring

/-- The derivative of the effective coefficient with respect to the thickness of each surface layer, taken at zero layer thickness with the piezoelectric constant held fixed, is (sb/ss)·(se − 2·sb·sf/sh). -/
theorem deriv_effective_coefficient_layer_thickness_at_zero (sh ss sb se sf : ℝ) (hsh : 0 < sh) (hss : 0 < ss) (hsb : 0 < sb) (hse : 0 < se)
    (hsf : 0 < sf) (hne : sh + 2 * 0 * sb / ss ≠ 0) :
    deriv (fun sl ↦ sb * ((sf + se * sl / ss) * sh + se * sl / ss * sl) / (sh + 2 * sl * sb / ss)) 0 = sb / ss * (se - 2 * sb * sf / sh) := by
  have hder : HasDerivAt (fun sl ↦ sb * ((sf + se * sl / ss) * sh + se * sl / ss * sl) / (sh + 2 * sl * sb / ss)) _ 0 :=
    (((((((hasDerivAt_id' _).const_mul se).div_const ss).const_add sf).mul_const sh).fun_add ((((hasDerivAt_id' _).const_mul se).div_const ss).fun_mul (hasDerivAt_id' _))).const_mul sb).fun_div (((((hasDerivAt_id' _).const_mul 2).mul_const sb).div_const ss).const_add sh) (by positivity)
  rw [hder.deriv]
  field_simp
  ring

/-- The effective coefficient is zero when the piezoelectric constant of the upper layer equals −sf·ss·sh/(sl·(sh + sl)). -/
theorem effective_coefficient_zero_at_cancelling_piezoelectric_constant (sh sl ss sb sf : ℝ) (hsh : 0 < sh) (hsl : 0 < sl) (hss : 0 < ss) (hsb : 0 < sb)
    (hsf : 0 < sf) :
    sb * ((sf + (-sf) * ss * sh / (sl * (sh + sl)) * sl / ss) * sh + (-sf) * ss * sh / (sl * (sh + sl)) * sl / ss * sl) / (sh + 2 * sl * sb / ss) = 0 := by
  field_simp
  ring

end EffectiveFlexoelectricCoefficientOfABent
